import Mathlib

/-!
# Metastable defect state under a switched gate bias

A gate bias switches periodically between an on phase of length s1 and an off phase of length s2. A neutral precursor can become a metastable charged state, which either returns to the precursor or turns into a permanent defect. Let q be the fraction of the unconverted defects in the charged state. The charging rate K acts only in the on phase and is small against A. To first order in K, dq/dt = K − A·q (on) and dq/dt = −B·q (off), where A and B are the total decay rates of the charged state.

In the periodic state, Q is q at the end of the on phase, and qon is q at time t after that phase begins. X = exp(−A·s1) and Y = exp(−B·s2) are the decay factors. D is the on fraction of the period. At high frequency, the period average of q tends to D·K/A times 1 − (1 − A/B)/(1 + D·A/((1 − D)·B)).
-/

open Real

namespace MetastableDefectStateUnderASwitched

/-- The on-phase expression for the charged fraction, starting from Q·Y, has the time derivative K − A·qon. -/
theorem on_phase_occupancy_satisfies_rate_equation (A B K t s1 s2 X Y Q qon : ℝ) (hA : 0 < A) (hB : 0 < B) (hK : 0 < K) (ht : 0 < t)
    (hs1 : 0 < s1) (hs2 : 0 < s2) (hne : 1 - X * Y ≠ 0)
    (hne1 : 1 - exp ((-A) * s1) * exp ((-B) * s2) ≠ 0) (eX : X = exp ((-A) * s1))
    (eY : Y = exp ((-B) * s2)) (eQ : Q = K / A * (1 - X) / (1 - X * Y))
    (eqon : qon = K / A + (Q * Y - K / A) * exp ((-A) * t)) :
    deriv (fun t ↦ K / A + (K / A * (1 - exp ((-A) * s1)) / (1 - exp ((-A) * s1) * exp ((-B) * s2)) * exp ((-B) * s2) - K / A) * exp ((-A) * t)) t = K - A * qon := by
  subst eqon eQ eY eX
  have hder : HasDerivAt (fun t ↦ K / A + (K / A * (1 - exp ((-A) * s1)) / (1 - exp ((-A) * s1) * exp ((-B) * s2)) * exp ((-B) * s2) - K / A) * exp ((-A) * t)) _ t :=
    (((hasDerivAt_id' _).const_mul (-A)).exp.const_mul (K / A * (1 - exp ((-A) * s1)) / (1 - exp ((-A) * s1) * exp ((-B) * s2)) * exp ((-B) * s2) - K / A)).const_add (K / A)
  rw [hder.deriv]
  field_simp
  ring

/-- The high-frequency form of the factor that multiplies D·K/A in the average charged fraction equals A divided by the time-averaged decay rate D·A + (1 − D)·B. -/
theorem high_frequency_factor_eq_on_decay_rate_div_mean_decay_rate (A B D : ℝ) (hA : 0 < A) (hB : 0 < B) (hD : 0 < D) (hne : 1 + D * A / ((1 - D) * B) ≠ 0)
    (hne1 : (1 - D) * B ≠ 0) (hne2 : D * A + (1 - D) * B ≠ 0) :
    1 - (1 - A / B) / (1 + D * A / ((1 - D) * B)) = A / (D * A + (1 - D) * B) := by
  grind

end MetastableDefectStateUnderASwitched
